import Mathlib

/-!
# Spin relaxation in a quantum dot with linear spin–orbit coupling: the weak-field dipole and the ratio of normal to in-plane rates

An electron in a circular two-dimensional harmonic well (frequency ω₀) has weak spin–orbit coupling a₁π_xσ_y + a₂π_yσ_x (π: kinetic momentum). A magnetic field along the unit vector n gives Zeeman frequency ω_Z, below the orbital excitations, and signed cyclotron frequency ω_c ∝ n_z. For weak isotropic electric noise at low temperature, the relaxation rate 1/T₁ is a direction-independent factor times the squared transition dipole ω_Z²F. We take as given

F = [(D²+κ²)G + 4Dκa₁a₂n_z]/(D²−κ²)²,

where D = ω₀²−ω_Z², κ = ω_Zω_c and G = a₁²(1−n_y²) + a₂²(1−n_x²).

In the first theorem, w0 is ω₀, aa is G, cc is a₁a₂n_z; w and wcs are ω_Z and ω_c at a reference field, scaled by the literal factor 0. In the second, u1 is a₁, u2 is a₂, aa is D, and et is η = κ/D for a normal field. All these variables are assumed positive.
-/

open Real

namespace SpinRelaxationInAQuantumDot

/-- At zero magnetic field, the factor F that multiplies ω_Z² in the squared transition dipole equals G/ω₀⁴. -/
theorem dipole_factor_at_zero_field (w0 w wcs aa cc : ℝ) (hw0 : 0 < w0) (hw : 0 < w) (hwcs : 0 < wcs) (haa : 0 < aa)
    (hcc : 0 < cc) (hne : ((w0 ^ 2 - 0 ^ 2 * w ^ 2) ^ 2 - (0 ^ 2 * w * wcs) ^ 2) ^ 2 ≠ 0) :
    (((w0 ^ 2 - 0 ^ 2 * w ^ 2) ^ 2 + (0 ^ 2 * w * wcs) ^ 2) * aa + 4 * (w0 ^ 2 - 0 ^ 2 * w ^ 2) * (0 ^ 2 * w * wcs) * cc) / ((w0 ^ 2 - 0 ^ 2 * w ^ 2) ^ 2 - (0 ^ 2 * w * wcs) ^ 2) ^ 2 = aa / w0 ^ 4 := by
  field_simp
  ring

/-- For η² ≠ 1, the dipole factor F for a normal field, divided by (a₁²+a₂²)/D², which is the sum of F for two perpendicular in-plane fields of the same magnitude, equals [1 + η² + 4a₁a₂η/(a₁²+a₂²)]/(1−η²)². -/
theorem normal_to_in_plane_sum_ratio (u1 u2 aa et : ℝ) (hu1 : 0 < u1) (hu2 : 0 < u2) (haa : 0 < aa) (het : 0 < et)
    (hne : (aa ^ 2 - (et * aa) ^ 2) ^ 2 ≠ 0) (hne1 : (1 - et ^ 2) ^ 2 ≠ 0) :
    ((aa ^ 2 + (et * aa) ^ 2) * (u1 ^ 2 + u2 ^ 2) + 4 * aa * (et * aa) * u1 * u2) / (aa ^ 2 - (et * aa) ^ 2) ^ 2 / ((u1 ^ 2 + u2 ^ 2) / aa ^ 2) = (1 + et ^ 2 + 4 * u1 * u2 * et / (u1 ^ 2 + u2 ^ 2)) / (1 - et ^ 2) ^ 2 := by
  field_simp

end SpinRelaxationInAQuantumDot
